import Mathlib

/-!
# Thermodynamic factor and oxygen tracer exchange in a reduced SrTiO₃ film

A uniform SrTiO₃ film exchanges oxygen with a gas through one face at fixed temperature. S is the density of oxygen sites and co the density of oxygen atoms, so V = S − co is the vacancy concentration. Defects are ideal and dilute. Vacancies supply all electrons, z each, so the electron density is n = zV, with z = 2 in the basic model. At oxygen pressure P, mass action gives ½ ln P = constant − ln V − z ln n. The thermodynamic factor is γ = co · d(½ ln P)/d(co).

In a tracer experiment the film, in chemical equilibrium, meets ¹⁸O-enriched gas for a time t. The tracer time constant b is the film thickness divided by the tracer exchange coefficient. The film's isotope fraction has covered a fraction f of the way to that of the gas.
-/

open Real

namespace ThermodynamicFactorAndOxygenTracerExchange

/-- With two electrons per vacancy, the thermodynamic factor, co times the derivative of −ln(S − co) − 2 ln(2(S − co)) with respect to co, equals 3·co/(S − co). -/
theorem thermodynamic_factor_two_electrons_per_vacancy (co S : ℝ) (hco : 0 < co) (hS : 0 < S) (hne : S - co ≠ 0) :
    co * deriv (fun co ↦ (-log (S - co)) - 2 * log (2 * (S - co))) co = 3 * co / (S - co) := by
  have hder : HasDerivAt (fun co ↦ (-log (S - co)) - 2 * log (2 * (S - co))) _ co :=
    (((hasDerivAt_id' _).const_sub S).log hne).fun_neg.fun_sub (((((hasDerivAt_id' _).const_sub S).const_mul 2).log (by positivity)).const_mul 2)
  rw [hder.deriv]
  field_simp
  ring

/-- The fraction f = 1 − exp(−t/b) satisfies the tracer balance df/dt = (1 − f)/b. -/
theorem exponential_approach_satisfies_tracer_balance (t b : ℝ) (ht : 0 < t) (hb : 0 < b) :
    deriv (fun t ↦ 1 - exp ((-t) / b)) t = (1 - (1 - exp ((-t) / b))) / b := by
  have hder : HasDerivAt (fun t ↦ 1 - exp ((-t) / b)) _ t :=
    ((hasDerivAt_id' _).fun_neg.div_const b).exp.const_sub 1
  rw [hder.deriv]
  ring

/-- With z electrons per vacancy, the thermodynamic factor, co times the derivative of −ln(S − co) − z ln(z(S − co)) with respect to co, equals (1 + z)·co/(S − co). -/
theorem thermodynamic_factor_z_electrons_per_vacancy (co S z : ℝ) (hco : 0 < co) (hS : 0 < S) (hz : 0 < z) (hne : S - co ≠ 0) :
    co * deriv (fun co ↦ (-log (S - co)) - z * log (z * (S - co))) co = (1 + z) * co / (S - co) := by
  have hder : HasDerivAt (fun co ↦ (-log (S - co)) - z * log (z * (S - co))) _ co :=
    (((hasDerivAt_id' _).const_sub S).log hne).fun_neg.fun_sub (((((hasDerivAt_id' _).const_sub S).const_mul z).log (by positivity)).const_mul z)
  rw [hder.deriv]
  field_simp
  ring

end ThermodynamicFactorAndOxygenTracerExchange
